import Mathlib

/-!
# Four-point probe on a tunnel junction stack: sensitivity to the probe gaps

Four collinear probes of nominal pitch xx touch the top of two uniform, infinite conducting sheets, with sheet resistances rt (top) and rb (bottom), joined by an ohmic tunnel barrier. Current passes through the outer probes; the inner ones measure voltage. At long pitch the measured resistance is R∥·f/(2π), where R∥ = rt·rb/(rt + rb), f = ln[(ga + gb)(gb + gc)/(ga·gc)], and ga, gb, gc are the successive gaps. At short pitch the measured sheet resistance is (1 + rt/rb)·R∥.

The symbols da, db, dc denote ∂f/∂ga, ∂f/∂gb, ∂f/∂gc at ga = gb = gc = xx. Independent in-line probe displacements with standard deviation s give each gap the variance 2s², and neighbouring gaps, which share a probe, the covariance −s². Both contribute to the variance of f. The quantities xx, rt and rb are positive.
-/

open Real

namespace FourPointProbeOnATunnel

/-- With all gaps at the nominal pitch xx, the derivative of the geometric factor f with respect to the first gap is −1/(2·xx). -/
theorem geometric_factor_deriv_first_gap (xx da : ℝ) (hxx : 0 < xx)
    (eda : da = deriv (fun ga ↦ log ((ga + xx) * (xx + xx) / (ga * xx))) xx) :
    da = (-1) / (2 * xx) := by
  subst eda
  have hder : HasDerivAt (fun ga ↦ log ((ga + xx) * (xx + xx) / (ga * xx))) _ xx :=
    ((((hasDerivAt_id' _).add_const xx).mul_const (xx + xx)).fun_div ((hasDerivAt_id' _).mul_const xx) (by positivity)).log (by positivity)
  rw [hder.deriv]
  field_simp
  ring

/-- With all gaps at the nominal pitch xx, the derivative of the geometric factor f with respect to the middle gap is 1/xx. -/
theorem geometric_factor_deriv_middle_gap (xx db : ℝ) (hxx : 0 < xx)
    (edb : db = deriv (fun gb ↦ log ((xx + gb) * (gb + xx) / (xx * xx))) xx) :
    db = 1 / xx := by
  subst edb
  have hder : HasDerivAt (fun gb ↦ log ((xx + gb) * (gb + xx) / (xx * xx))) _ xx :=
    ((((hasDerivAt_id' _).const_add xx).fun_mul ((hasDerivAt_id' _).add_const xx)).div_const (xx * xx)).log (by positivity)
  rw [hder.deriv]
  field_simp

/-- With all gaps at the nominal pitch xx, the derivative of the geometric factor f with respect to the last gap is −1/(2·xx). -/
theorem geometric_factor_deriv_last_gap (xx dc : ℝ) (hxx : 0 < xx)
    (edc : dc = deriv (fun gc ↦ log ((xx + xx) * (xx + gc) / (xx * gc))) xx) :
    dc = (-1) / (2 * xx) := by
  subst edc
  have hder : HasDerivAt (fun gc ↦ log ((xx + xx) * (xx + gc) / (xx * gc))) _ xx :=
    ((((hasDerivAt_id' _).const_add xx).const_mul (xx + xx)).fun_div ((hasDerivAt_id' _).const_mul xx) (by positivity)).log (by positivity)
  rw [hder.deriv]
  field_simp
  ring

/-- Twice the sum of the squares of the three gap derivatives of f at the nominal pitch equals 3/xx². This is the part of the first-order variance of f, divided by s², that comes from the gap variances alone, without the covariances of neighbouring gaps. -/
theorem twice_sum_of_squared_gap_derivatives (xx da db dc : ℝ) (hxx : 0 < xx)
    (eda : da = deriv (fun ga ↦ log ((ga + xx) * (xx + xx) / (ga * xx))) xx)
    (edb : db = deriv (fun gb ↦ log ((xx + gb) * (gb + xx) / (xx * xx))) xx)
    (edc : dc = deriv (fun gc ↦ log ((xx + xx) * (xx + gc) / (xx * gc))) xx) :
    2 * (da ^ 2 + db ^ 2 + dc ^ 2) = 3 / xx ^ 2 := by
  subst edc edb eda
  have hder1 : HasDerivAt (fun ga ↦ log ((ga + xx) * (xx + xx) / (ga * xx))) _ xx :=
    ((((hasDerivAt_id' _).add_const xx).mul_const (xx + xx)).fun_div ((hasDerivAt_id' _).mul_const xx) (by positivity)).log (by positivity)
  have hder2 : HasDerivAt (fun gb ↦ log ((xx + gb) * (gb + xx) / (xx * xx))) _ xx :=
    ((((hasDerivAt_id' _).const_add xx).fun_mul ((hasDerivAt_id' _).add_const xx)).div_const (xx * xx)).log (by positivity)
  have hder3 : HasDerivAt (fun gc ↦ log ((xx + xx) * (xx + gc) / (xx * gc))) _ xx :=
    ((((hasDerivAt_id' _).const_add xx).const_mul (xx + xx)).fun_div ((hasDerivAt_id' _).const_mul xx) (by positivity)).log (by positivity)
  rw [hder1.deriv, hder2.deriv, hder3.deriv]
  field_simp
  ring

/-- The parallel sheet resistance rt·rb/(rt + rb), multiplied by the short-pitch factor 1 + rt/rb, equals the sheet resistance rt of the top sheet. -/
theorem scaled_parallel_resistance_eq_top_sheet_resistance (rt rb : ℝ) (hrt : 0 < rt) (hrb : 0 < rb) :
    (1 + rt / rb) * rt * rb / (rt + rb) = rt := by
  field_simp
  ring

end FourPointProbeOnATunnel
